import Mathlib

/-!
# Neighbour occupation in a quasi-chemical adlayer: no repulsion and full coverage

Molecules occupy a lattice of sites, at most one per site, and each pair of occupied nearest-neighbour sites adds a repulsion energy w. The adlayer is uniform and in equilibrium among its configurations, and the lattice is treated as a tree (the quasi-chemical approximation). The probability that a given neighbour of an occupied site is also occupied is then

q = 1 − 2(1 − t) / (1 + √(1 − 4t(1 − t)(1 − B))).

Here t is the coverage, the fraction of occupied sites, and B = exp(−w/(k_B T)), with Boltzmann's constant k_B and the temperature T. The theorems evaluate this expression for q at B = 1, which means w = 0, and at t = 1.
-/

open Real

namespace NeighbourOccupationInAQuasiChemical

/-- Without an interaction between neighbours (B = 1), the expression for the probability that a neighbour of an occupied site is occupied equals the coverage t. -/
theorem neighbour_occupation_eq_coverage_without_repulsion (t : ℝ) (ht : 0 < t) (hne : 1 + √(1 - 4 * t * (1 - t) * (1 - 1)) ≠ 0) :
    1 - 2 * (1 - t) / (1 + √(1 - 4 * t * (1 - t) * (1 - 1))) = t := by
  norm_num

/-- At full coverage (t = 1), the expression for the probability that a neighbour of an occupied site is occupied equals 1 for every positive B. -/
theorem neighbour_occupation_eq_one_at_full_coverage (B : ℝ) (hB : 0 < B) (hne : 1 + √(1 - 4 * 1 * (1 - 1) * (1 - B)) ≠ 0) :
    1 - 2 * (1 - 1) / (1 + √(1 - 4 * 1 * (1 - 1) * (1 - B))) = 1 := by
  ring

end NeighbourOccupationInAQuasiChemical
